import Mathlib

/-!
# Ripple growth on ion-sputtered surfaces with and without sample rotation

An ion beam sputters a surface at oblique incidence. For small slopes, the height h relative to the receding mean surface follows the linear model ∂h/∂t = n_x ∂²h/∂x² + n_y ∂²h/∂y² − Kc ∇⁴h, with x along the projected beam and y across it. The more negative of the coefficients n_x and n_y is −m, with m > 0, and the other is p. Kc > 0 is the coefficient of the smoothing fourth-order term, and k is the wavenumber of a sinusoidal ripple (2π divided by its wavelength).

On a sample at rest, a ripple with its wave vector along the axis of −m has the amplitude growth rate m k² − Kc k⁴. Steady rotation about the mean surface normal replaces both coefficients by their mean (p − m)/2 in the growth rate averaged over half turns. For p < m, the largest averaged rate is (m − p)²/(16 Kc).
-/

open Real

namespace RippleGrowthOnIonSputteredSurfaces

/-- The growth rate m k² − Kc k⁴ of a ripple on a sample at rest equals m²/(4 Kc) minus Kc times the square of k² − m/(2 Kc). -/
theorem static_growth_rate_completed_square (k Kc m : ℝ) (hk : 0 < k) (hKc : 0 < Kc) (hm : 0 < m) :
    m * k ^ 2 - Kc * k ^ 4 = m ^ 2 / (4 * Kc) - Kc * (k ^ 2 - m / (2 * Kc)) ^ 2 := by
  field_simp
  ring

/-- The expression (m − p)²/(16 Kc) for the largest averaged growth rate under rotation, divided by the largest rate at rest, m²/(4 Kc), equals (1 − p/m)²/4. -/
theorem rotating_to_static_max_growth_rate_ratio (p Kc m : ℝ) (hKc : 0 < Kc) (hm : 0 < m) :
    (m - p) ^ 2 / (16 * Kc) / (m ^ 2 / (4 * Kc)) = (1 - p / m) ^ 2 / 4 := by
  field_simp
  ring

end RippleGrowthOnIonSputteredSurfaces
